import Mathlib

/-!
# Surface area of randomly placed fibres and spheres under a conformal coating

A rigid porous solid consists of freely overlapping bodies of radius Rs, placed by a homogeneous Poisson process. They are either infinitely long straight fibres, with axis length per volume lam, or spheres, with number density n. A conformal film of thickness t fills every void point within distance t of the initial solid, even in enclosed pockets. A point stays void if no fibre axis or sphere centre lies within Rs + t of it, so the porosity (void fraction) is exp(−π·lam·(Rs + t)²) for fibres and exp(−4π·n·(Rs + t)³/3) for spheres. An added thickness dt fills a volume fraction equal to dt times the solid–void interface area per total volume, so this area is minus the derivative of the porosity with respect to t. These relations are taken as premises; the theorems evaluate the derivative for positive lam, n, Rs and t.
-/

open Real

namespace SurfaceAreaOfRandomlyPlacedFibres

/-- For coated fibres, minus the derivative of the porosity exp(−π·lam·(Rs + t)²) with respect to the film thickness t equals 2π(Rs + t)·lam, the area of all coated cylinders per volume, times the porosity. -/
theorem neg_deriv_fibre_porosity_eq_cylinder_area_mul_porosity (lam t Rs : ℝ) (hlam : 0 < lam) (ht : 0 < t) (hRs : 0 < Rs) :
    -deriv (fun t ↦ exp ((-π) * lam * (Rs + t) ^ 2)) t = 2 * π * (Rs + t) * lam * exp ((-π) * lam * (Rs + t) ^ 2) := by
  have hder : HasDerivAt (fun t ↦ exp ((-π) * lam * (Rs + t) ^ 2)) _ t :=
    ((((hasDerivAt_id' _).const_add Rs).fun_pow 2).const_mul ((-π) * lam)).exp
  rw [hder.deriv]
  ring

/-- For coated spheres, minus the derivative of the porosity exp(−4π·n·(Rs + t)³/3) with respect to the film thickness t equals 4π(Rs + t)²·n, the area of all coated spheres per volume, times the porosity. -/
theorem neg_deriv_sphere_porosity_eq_sphere_area_mul_porosity (n t Rs : ℝ) (hn : 0 < n) (ht : 0 < t) (hRs : 0 < Rs) :
    -deriv (fun t ↦ exp ((-4) * π * n * (Rs + t) ^ 3 / 3)) t = 4 * π * (Rs + t) ^ 2 * n * exp ((-4) * π * n * (Rs + t) ^ 3 / 3) := by
  have hder : HasDerivAt (fun t ↦ exp ((-4) * π * n * (Rs + t) ^ 3 / 3)) _ t :=
    (((((hasDerivAt_id' _).const_add Rs).fun_pow 3).const_mul ((-4) * π * n)).div_const 3).exp
  rw [hder.deriv]
  ring

end SurfaceAreaOfRandomlyPlacedFibres
